import Mathlib

/-!
# Tilt around a screw dislocation and the edge of its direct X-ray image

A straight screw dislocation lies parallel to the crystal surface and to the diffraction vector, in symmetric Laue geometry. Elasticity is isotropic, without surface relaxation. The line is at x = z = 0, where x is the coordinate across it in the surface plane and z the coordinate along the surface normal; the theorems take the quadrant x > 0, z > 0. The length of the Burgers vector is bs. The displacement along the line is bs·φ/(2π), with φ = arctan(z/x) the angle around the line. Its derivative with respect to z is the tilt of the diffracting planes within the scattering plane. The image edge is set by convention where this tilt equals δ, half the Darwin width in radians. The length rs = bs/(2πδ) turns the condition "tilt at least δ" into x² + z² ≤ rs·x.
-/

open Real

namespace TiltAroundAScrewDislocationAnd

/-- The derivative of the screw displacement bs·arctan(z/x)/(2π) with respect to z, at fixed x, is bs·x/(2π(x² + z²)). -/
theorem deriv_screw_displacement_eq_tilt (x z bs : ℝ) (hx : 0 < x) (hz : 0 < z) (hbs : 0 < bs) :
    deriv (fun z ↦ bs * arctan (z / x) / (2 * π)) z = bs * x / (2 * π * (x ^ 2 + z ^ 2)) := by
  have hder : HasDerivAt (fun z ↦ bs * arctan (z / x) / (2 * π)) _ z :=
    (((hasDerivAt_id' _).div_const x).arctan.const_mul bs).div_const (2 * π)
  rw [hder.deriv]
  field_simp

/-- The expression x² + z² − rs·x, whose zeros form the image edge, equals the squared distance of the point (x, z) from (rs/2, 0) minus the square of the radius rs/2. -/
theorem image_edge_expression_eq_circle_form (x z rs : ℝ) (hx : 0 < x) (hz : 0 < z) (hrs : 0 < rs) :
    x ^ 2 + z ^ 2 - rs * x = (x - rs / 2) ^ 2 + z ^ 2 - rs ^ 2 / 4 := by
  ring

end TiltAroundAScrewDislocationAnd
